import Mathlib

/-!
# Atom fluxes and the V/III limit for antimonide growth without condensed antimony

An antimonide MSb (M in group III) grows from dilute ideal gas diffusing steadily across a film (thickness dl, common diffusivity Df, distance from surface z, th = k_B·temperature). At the surface, M, Sb₂ and Sb₄ are in equilibrium with MSb. Atom pressures weight partial pressures by atom count. Reduced fluxes are atom fluxes divided by Df/(dl·th).

In the first theorem, Pin and Ps are an element's inlet and surface atom pressures; elsewhere Ps = 2·p2+4·p4. The saturation pressures of Sb₂, Sb₄ and M are p2, p4 and pm; pin is M's inlet atom pressure, Rr the inlet V/III ratio, a the antimony activity. Kk = exp(Δg/th), with Δg MSb's formation Gibbs energy; r1 = Kk·pm, and r1/a is M's surface pressure. For unequal transport, theta is the M/Sb diffusivity ratio. Finally, t is temperature; dh and ds are constant vaporization enthalpy and entropy per molecule.
-/

open Real

namespace AtomFluxesAndTheVIii

/-- For an atom pressure varying linearly from Ps at the surface to Pin at the outer edge of the film, Df times the gradient of the atom density equals Df/(dl·th)·(Pin − Ps). -/
theorem diffusive_flux_of_linear_profile (z Df dl th Pin Ps : ℝ) (hz : 0 < z) (hDf : 0 < Df) (hdl : 0 < dl) (hth : 0 < th)
    (hPin : 0 < Pin) (hPs : 0 < Ps) :
    Df * deriv (fun z ↦ (Ps + (Pin - Ps) * z / dl) / th) z = Df / (dl * th) * (Pin - Ps) := by
  have hder : HasDerivAt (fun z ↦ (Ps + (Pin - Ps) * z / dl) / th) _ z :=
    ((((hasDerivAt_id' _).const_mul (Pin - Ps)).div_const dl).const_add Ps).div_const th
  rw [hder.deriv]
  ring

/-- At antimony activity a, the reduced flux of Sb minus that of M equals the inlet surplus (Rr − 1)·pin minus the surplus of Sb over M in the surface gas, 2·p2·a² + 4·p4·a⁴ − r1/a. -/
theorem flux_difference_in_terms_of_antimony_activity (a p2 p4 r1 pin Rr : ℝ) (ha : 0 < a) (hp2 : 0 < p2) (hp4 : 0 < p4) (hr1 : 0 < r1)
    (hpin : 0 < pin) (hRr : 0 < Rr) :
    Rr * pin - 2 * p2 * a ^ 2 - 4 * p4 * a ^ 4 - (pin - r1 / a) = (Rr - 1) * pin - (2 * p2 * a ^ 2 + 4 * p4 * a ^ 4 - r1 / a) := by
  ring

/-- The margin (Ps − r1)/pin by which the upper V/III limit exceeds 1, multiplied by the reduced M flux pin − r1 at antimony saturation, equals Ps·(1 − r1/Ps)·(1 − r1/pin). -/
theorem ratio_margin_times_growth_flux_at_saturation (r1 pin Ps : ℝ) (hr1 : 0 < r1) (hpin : 0 < pin) (hPs : 0 < Ps) :
    (Ps - r1) / pin * (pin - r1) = Ps * (1 - r1 / Ps) * (1 - r1 / pin) := by
  field_simp

/-- At antimony saturation, the reduced flux of Sb minus that of M equals pin·(Rr − R*), where R* = 1 + (2·p2 + 4·p4 − r1)/pin is the upper V/III limit. -/
theorem excess_antimony_flux_at_saturation (p2 p4 r1 pin Rr : ℝ) (hp2 : 0 < p2) (hp4 : 0 < p4) (hr1 : 0 < r1) (hpin : 0 < pin)
    (hRr : 0 < Rr) :
    Rr * pin - 2 * p2 - 4 * p4 - (pin - r1) = pin * (Rr - (1 + (2 * p2 + 4 * p4 - r1) / pin)) := by
  field_simp
  ring

/-- At antimony saturation and with nonzero M flux, the excess of the Sb flux over the M flux, divided by the M flux, equals (Rr − R*)/(1 − r1/pin), where R* = 1 + (2·p2 + 4·p4 − r1)/pin. -/
theorem excess_antimony_per_group_iii_atom (p2 p4 r1 pin Rr : ℝ) (hp2 : 0 < p2) (hp4 : 0 < p4) (hr1 : 0 < r1) (hpin : 0 < pin)
    (hRr : 0 < Rr) (hne : pin - r1 ≠ 0) (hne1 : 1 - r1 / pin ≠ 0) :
    (Rr * pin - 2 * p2 - 4 * p4 - (pin - r1)) / (pin - r1) = (Rr - (1 + (2 * p2 + 4 * p4 - r1) / pin)) / (1 - r1 / pin) := by
  field_simp
  ring

/-- For the Gibbs energy of vaporization dh − t·ds with constant dh and ds, the derivative of −(dh − t·ds)/t with respect to the temperature t is dh/t². -/
theorem gibbs_helmholtz_for_constant_enthalpy_and_entropy (t dh ds : ℝ) (ht : 0 < t) (hdh : 0 < dh) :
    deriv (fun t ↦ (-(dh - t * ds)) / t) t = dh / t ^ 2 := by
  have hder : HasDerivAt (fun t ↦ (-(dh - t * ds)) / t) _ t :=
    (((hasDerivAt_id' _).mul_const ds).const_sub dh).fun_neg.fun_div (hasDerivAt_id' _) (by positivity)
  rw [hder.deriv]
  ring

/-- At antimony activity Kk, where the gas is saturated with M, the Sb atom pressure at the surface minus the M pressure there equals 2·p2·Kk² + 4·p4·Kk⁴ − pm. -/
theorem surface_antimony_surplus_at_group_iii_saturation (p2 p4 Kk pm : ℝ) (hp2 : 0 < p2) (hp4 : 0 < p4) (hKk : 0 < Kk) (hpm : 0 < pm) :
    2 * p2 * Kk ^ 2 + 4 * p4 * Kk ^ 4 - Kk * pm / Kk = 2 * p2 * Kk ^ 2 + 4 * p4 * Kk ^ 4 - pm := by
  field_simp

/-- With diffusivity ratio theta and the surface gas saturated with antimony, the Sb and M atom fluxes are equal at the V/III ratio theta + (Ps − theta·r1)/pin. -/
theorem fluxes_balance_at_limit_for_unequal_diffusivities (r1 pin theta Ps : ℝ) (hr1 : 0 < r1) (hpin : 0 < pin) (htheta : 0 < theta) (hPs : 0 < Ps) :
    (theta + (Ps - theta * r1) / pin) * pin - Ps - theta * (pin - r1) = 0 := by
  field_simp
  ring

end AtomFluxesAndTheVIii
